import Mathlib

/-!
# Resonator loading and phase noise of an oscillator

An amplifier drives a linear series resonator at resonance and takes its input from it. The resonator has motional resistance r, inductance l and angular resonance frequency w. Each of its two ports adds the same resistance s in series. The amplifier has available output power pw, and white noise of one-sided power density nn enters at its input. The squared rms current in the resonator is i2 = 4·s·pw/(r + 2·s)², and the mean stored energy is we = l·i2. The unloaded quality factor is qu = w·l/r, and xx = r/(r + 2·s) is the ratio of loaded to unloaded quality factor. The offset frequency from the carrier is ff. The phase noise is half the one-sided spectral density of the phase of the resonator current, for small phase errors and a slowly varying envelope.
-/

open Real

namespace ResonatorLoadingAndPhaseNoiseOf

/-- The fraction of the available power dissipated in the motional resistance, 4·s·r/(r + 2·s)², equals half of one minus the square of the mismatch (r − 2·s)/(r + 2·s). -/
theorem dissipated_power_fraction_eq_half_mul_one_sub_mismatch_sq (r s : ℝ) (hr : 0 < r) (hs : 0 < s) :
    4 * s * r / (r + 2 * s) ^ 2 = (1 - ((r - 2 * s) / (r + 2 * s)) ^ 2) / 2 := by
  field_simp
  ring

/-- The fraction of the available power dissipated in the motional resistance equals 2·xx·(1 − xx), where xx is the ratio of loaded to unloaded quality factor. -/
theorem dissipated_power_fraction_eq_two_mul_loading_ratio_mul_one_sub (r s xx : ℝ) (hr : 0 < r) (hs : 0 < s) (exx : xx = r / (r + 2 * s)) :
    4 * s * r / (r + 2 * s) ^ 2 = 2 * xx * (1 - xx) := by
  subst exx
  field_simp
  ring

/-- The phase noise expression in terms of the stored energy, nn·pw/(8·π²·ff²·we²), equals the expression in terms of the unloaded quality factor and the loading ratio, nn·(w/(2·π))²/(8·qu²·xx²·(1 − xx)²·pw·ff²). -/
theorem phase_noise_stored_energy_form_eq_loading_ratio_form (r s l w pw nn ff qu i2 we xx : ℝ) (hr : 0 < r) (hs : 0 < s) (hl : 0 < l) (hw : 0 < w)
    (hpw : 0 < pw) (hnn : 0 < nn) (hff : 0 < ff)
    (hne : 8 * qu ^ 2 * xx ^ 2 * (1 - xx) ^ 2 * pw * ff ^ 2 ≠ 0) (equ : qu = w * l / r)
    (ei2 : i2 = 4 * s * pw / (r + 2 * s) ^ 2) (ewe : we = l * i2)
    (exx : xx = r / (r + 2 * s)) :
    nn * pw / (8 * π ^ 2 * ff ^ 2 * we ^ 2) = nn * (w / (2 * π)) ^ 2 / (8 * qu ^ 2 * xx ^ 2 * (1 - xx) ^ 2 * pw * ff ^ 2) := by
  subst exx ewe ei2 equ
  field_simp
  ring

end ResonatorLoadingAndPhaseNoiseOf
